import Mathlib

/-!
# Gibbs energy curvature and reactive heat capacity of CO–CO₂ gas over graphite

An ideal gas of CO and CO₂ is in equilibrium with excess pure graphite, C(s) + CO₂ ⇌ 2 CO, in a closed system at temperature T and constant pressure. In the theorems, x is the mole fraction of CO in the gas (physically 0 < x < 1), nb is the conserved amount of oxygen atoms, n(CO) + 2 n(CO₂), and log is the natural logarithm. The total amount of gas is n = nb/(2 − x).

The second derivative of the Gibbs energy with respect to the reaction extent is taken as M = (RT/n)·[4/x + 1/(1 − x) − 1], with R the gas constant. With h the reaction enthalpy, the equilibrium heat capacity exceeds that at frozen composition by h²/(TM) = nb·h²·g(x)/(RT²), where g(x) = x(1 − x)/(2 − x)³.
-/

open Real

namespace GibbsEnergyCurvatureAndReactiveHeat

/-- The expression for M/(RT), namely 4/x + 1/(1 − x) − 1 divided by the gas amount nb/(2 − x), equals (2 − x)³/(nb·x·(1 − x)), which is 1/(nb·g(x)). -/
theorem gibbs_curvature_closed_form (x nb : ℝ) (hx : 0 < x) (hnb : 0 < nb) (hne : 1 - x ≠ 0) (hne1 : nb * x * (1 - x) ≠ 0) :
    (4 / x + 1 / (1 - x) - 1) * (2 - x) / nb = (2 - x) ^ 3 / (nb * x * (1 - x)) := by
  field_simp
  ring

/-- The function ln x + ln(1 − x) − 3 ln(2 − x), which is ln g(x) for 0 < x < 1, has the derivative 1/x − 1/(1 − x) + 3/(2 − x) with respect to the CO mole fraction x. -/
theorem log_derivative_of_heat_capacity_composition_factor (x : ℝ) (hx : 0 < x) (hne : 1 - x ≠ 0) (hne1 : 2 - x ≠ 0) :
    deriv (fun x ↦ log x + log (1 - x) - 3 * log (2 - x)) x = 1 / x - 1 / (1 - x) + 3 / (2 - x) := by
  have hder : HasDerivAt (fun x ↦ log x + log (1 - x) - 3 * log (2 - x)) _ x :=
    (((hasDerivAt_id' _).log (by positivity)).fun_add (((hasDerivAt_id' _).const_sub 1).log hne)).fun_sub ((((hasDerivAt_id' _).const_sub 2).log hne1).const_mul 3)
  rw [hder.deriv]
  ring

end GibbsEnergyCurvatureAndReactiveHeat
